import Mathlib

/-!
# Reflection of p- and s-polarised light: the linear term of r_p and a condition for R_p = R_s²

Light falls from vacuum at angle θ on a flat, homogeneous, isotropic, non-magnetic half-space. Let r be the s reflection amplitude (ratio of electric fields), r_p the p amplitude (ratio of magnetic fields), and C = cos 2θ. The Fresnel formulas give r_p = r(r − C)/(1 − rC), which is taken as a premise. At 45°, C = 0, so r_p = r². For r ≠ 0, the reflectances R_s = |r|² and R_p = |r_p|² satisfy R_p = R_s² when |r − C|² = |r|²|1 − rC|².

In the first theorem, r is the s amplitude, treated as a real variable, and y is C, held fixed. In the second, x = Re r, y = Im r and Cc is C.
-/

open Real

namespace ReflectionOfPAndSPolarised

/-- For fixed y = cos 2θ > 0, the derivative of the p amplitude r(r − y)/(1 − ry) with respect to the real s amplitude r equals −y at r = 0. -/
theorem p_amplitude_slope_at_zero_s_amplitude_eq_neg_cos_two_theta (y : ℝ) (hy : 0 < y) (hne : 1 - 0 * y ≠ 0) :
    deriv (fun r ↦ r * (r - y) / (1 - r * y)) 0 = -y := by
  have hder : HasDerivAt (fun r ↦ r * (r - y) / (1 - r * y)) _ 0 :=
    ((hasDerivAt_id' _).fun_mul ((hasDerivAt_id' _).sub_const y)).fun_div (((hasDerivAt_id' _).mul_const y).const_sub 1) (by positivity)
  rw [hder.deriv]
  ring

/-- If the s amplitude r = x + iy has positive real and imaginary parts and Cc = cos 2θ equals 2 Re r/(1 + |r|²), then |r − Cc|² = |r|²|1 − r·Cc|². This is the condition for R_p = R_s², written out in x and y. -/
theorem reflectance_square_law_condition_holds_at_medium_dependent_angle (x y Cc : ℝ) (hx : 0 < x) (hy : 0 < y) (eCc : Cc = 2 * x / (1 + x ^ 2 + y ^ 2)) :
    (x - Cc) ^ 2 + y ^ 2 = (x ^ 2 + y ^ 2) * ((1 - x * Cc) ^ 2 + (y * Cc) ^ 2) := by
  subst eCc
  field_simp
  ring

end ReflectionOfPAndSPolarised
